import Mathlib

/-!
# Density, area gain and cost of a memory array stacked with its periphery

A memory die stores C bits in an N-layer array of area B/N, with periphery of fixed area P. With x = NP/B, the die area is P(1 + 1/x) side by side and P·max(1/x, 1) when fully stacked. If a periphery fraction p must lie outside the stack, the area is P(p + max(1/x, 1 − p)). Shrinking the fully stacked periphery to rP gives P·max(1/x, r). Gain means the original side-by-side area divided by the stacked area at equal N. Cost per area is c₀ + c₁N = c₀(1 + kx), with fixed part c₀, per-layer part c₁ and k = c₁B/(c₀P); yield is constant. A bonded die has r = 1/2 and extra cost qc₀ per area. Die costs are in units of c₀P. The variables x, p, r, k and q are positive reals.
-/

open Real

namespace DensityAreaGainAndCostOf

/-- The bit density of the side-by-side die in units of C/P, the reciprocal of its reduced area 1 + 1/x, equals x/(1 + x). -/
theorem side_by_side_density_fraction (x : ℝ) (hx : 0 < x) :
    1 / (1 + 1 / x) = x / (1 + x) := by
  field_simp
  ring

/-- The reduced side-by-side density x/(1 + x) has derivative 1/(1 + x)² with respect to the reduced layer count x. -/
theorem deriv_side_by_side_density (x : ℝ) (hx : 0 < x) :
    deriv (fun x ↦ x / (1 + x)) x = 1 / (1 + x) ^ 2 := by
  have hder : HasDerivAt (fun x ↦ x / (1 + x)) _ x :=
    (hasDerivAt_id' _).fun_div ((hasDerivAt_id' _).const_add 1) (by positivity)
  rw [hder.deriv]
  ring

/-- The ratio of the reduced side-by-side area 1 + 1/x to p + 1/x, the reduced area with incomplete overlap where the array sets the size of the stacked region, equals (1 + x)/(1 + px). -/
theorem partial_overlap_gain_eq (x p : ℝ) (hx : 0 < x) (hp : 0 < p) :
    (1 + 1 / x) / (p + 1 / x) = (1 + x) / (1 + p * x) := by
  field_simp
  ring

/-- The branch (1 + x)/(1 + px) of the gain with incomplete overlap has derivative (1 − p)/(1 + px)² with respect to x. -/
theorem deriv_partial_overlap_gain (x p : ℝ) (hx : 0 < x) (hp : 0 < p) :
    deriv (fun x ↦ (1 + x) / (1 + p * x)) x = (1 - p) / (1 + p * x) ^ 2 := by
  have hder : HasDerivAt (fun x ↦ (1 + x) / (1 + p * x)) _ x :=
    ((hasDerivAt_id' _).const_add 1).fun_div (((hasDerivAt_id' _).const_mul p).const_add 1) (by positivity)
  rw [hder.deriv]
  ring

/-- The cost of the side-by-side die, the reduced cost per area 1 + kx times the reduced area 1 + 1/x, expands to 1 + k + 1/x + kx. -/
theorem side_by_side_cost_expansion (x k : ℝ) (hx : 0 < x) (hk : 0 < k) :
    (1 + k * x) * (1 + 1 / x) = 1 + k + 1 / x + k * x := by
  field_simp
  ring

/-- The cost of the side-by-side die has derivative k − 1/x² with respect to x. -/
theorem deriv_side_by_side_cost (x k : ℝ) (hx : 0 < x) (hk : 0 < k) :
    deriv (fun x ↦ (1 + k * x) * (1 + 1 / x)) x = k - 1 / x ^ 2 := by
  have hder : HasDerivAt (fun x ↦ (1 + k * x) * (1 + 1 / x)) _ x :=
    (((hasDerivAt_id' _).const_mul k).const_add 1).fun_mul (((hasDerivAt_const _ 1).fun_div (hasDerivAt_id' _) (by positivity)).const_add 1)
  rw [hder.deriv]
  field_simp
  ring

/-- At the reduced layer count x = 1/√k, the side-by-side die costs (1 + √k)². -/
theorem side_by_side_cost_at_inv_sqrt (k : ℝ) (hk : 0 < k) :
    (1 + k * (1 / √k)) * (1 + 1 / (1 / √k)) = (1 + √k) ^ 2 := by
  grind

/-- The ratio of (1 + √k)², the side-by-side cost at x = 1/√k, to 1 + k, the fully stacked cost at x = 1, equals 1 + 2√k/(1 + k). -/
theorem side_by_side_to_stacked_cost_ratio (k : ℝ) (hk : 0 < k) :
    (1 + √k) ^ 2 / (1 + k) = 1 + 2 * √k / (1 + k) := by
  grind

/-- With the stacked periphery shrunk to rP, the gain branch (1 + 1/x)/r takes the value 1 + 1/r at x = 1/r, where the array and the shrunken periphery have equal areas. -/
theorem smaller_periphery_gain_at_crossover (r : ℝ) (hr : 0 < r) :
    (1 + 1 / (1 / r)) / r = 1 + 1 / r := by
  field_simp
  ring

/-- The cost (1 + q + 2k)/2 of the bonded die at x = 2 minus the cost 1 + k of the fully stacked die with the original periphery at x = 1 equals (q − 1)/2, independent of k. -/
theorem bonded_minus_stacked_cost (k q : ℝ) (hk : 0 < k) (hq : 0 < q) :
    (1 + q + k * 2) / 2 - (1 + k) = (q - 1) / 2 := by
  ring

end DensityAreaGainAndCostOf
